import Mathlib

/-!
# Recovering three energy levels from the ensemble energy and its weight derivatives

The three lowest levels of an electronic system, such as two electrons on a ring with contact repulsion, are combined into an ensemble. The ground-level energy is ea, and the energies of the first and second excited levels are eb and ec. The excited levels carry the independent weights p1 and p2, both assumed positive, and the ground level carries the weight 1 − p1 − p2. The level energies do not depend on the weights. The ensemble energy is the weighted average

E = (1 − p1 − p2)·ea + p1·eb + p2·ec.

In the theorems, deriv of this expression with respect to p1 is ∂E/∂p1 at fixed p2, and deriv with respect to p2 is ∂E/∂p2 at fixed p1. Each level is expressed through E and these two slopes at a single choice of weights.
-/

open Real

namespace RecoveringThreeEnergyLevelsFromThe

/-- The ground-level energy follows from the ensemble energy and its weight derivatives as ea = E − p1·∂E/∂p1 − p2·∂E/∂p2. -/
theorem ground_level_from_ensemble_energy_and_slopes (ea eb ec p1 p2 : ℝ) (hp1 : 0 < p1) (hp2 : 0 < p2) :
    (1 - p1 - p2) * ea + p1 * eb + p2 * ec - p1 * deriv (fun p1 ↦ (1 - p1 - p2) * ea + p1 * eb + p2 * ec) p1 - p2 * deriv (fun p2 ↦ (1 - p1 - p2) * ea + p1 * eb + p2 * ec) p2 = ea := by
  have hder1 : HasDerivAt (fun p1 ↦ (1 - p1 - p2) * ea + p1 * eb + p2 * ec) _ p1 :=
    (((((hasDerivAt_id' _).const_sub 1).sub_const p2).mul_const ea).fun_add ((hasDerivAt_id' _).mul_const eb)).add_const (p2 * ec)
  have hder2 : HasDerivAt (fun p2 ↦ (1 - p1 - p2) * ea + p1 * eb + p2 * ec) _ p2 :=
    ((((hasDerivAt_id' _).const_sub (1 - p1)).mul_const ea).add_const (p1 * eb)).fun_add ((hasDerivAt_id' _).mul_const ec)
  rw [hder1.deriv, hder2.deriv]
  ring

/-- The energy of the first excited level follows from the ensemble energy and its weight derivatives as eb = E + (1 − p1)·∂E/∂p1 − p2·∂E/∂p2. -/
theorem first_excited_level_from_ensemble_energy_and_slopes (ea eb ec p1 p2 : ℝ) (hp1 : 0 < p1) (hp2 : 0 < p2) :
    (1 - p1 - p2) * ea + p1 * eb + p2 * ec + (1 - p1) * deriv (fun p1 ↦ (1 - p1 - p2) * ea + p1 * eb + p2 * ec) p1 - p2 * deriv (fun p2 ↦ (1 - p1 - p2) * ea + p1 * eb + p2 * ec) p2 = eb := by
  have hder1 : HasDerivAt (fun p1 ↦ (1 - p1 - p2) * ea + p1 * eb + p2 * ec) _ p1 :=
    (((((hasDerivAt_id' _).const_sub 1).sub_const p2).mul_const ea).fun_add ((hasDerivAt_id' _).mul_const eb)).add_const (p2 * ec)
  have hder2 : HasDerivAt (fun p2 ↦ (1 - p1 - p2) * ea + p1 * eb + p2 * ec) _ p2 :=
    ((((hasDerivAt_id' _).const_sub (1 - p1)).mul_const ea).add_const (p1 * eb)).fun_add ((hasDerivAt_id' _).mul_const ec)
  rw [hder1.deriv, hder2.deriv]
  ring

/-- The energy of the second excited level follows from the ensemble energy and its weight derivatives as ec = E − p1·∂E/∂p1 + (1 − p2)·∂E/∂p2. -/
theorem second_excited_level_from_ensemble_energy_and_slopes (ea eb ec p1 p2 : ℝ) (hp1 : 0 < p1) (hp2 : 0 < p2) :
    (1 - p1 - p2) * ea + p1 * eb + p2 * ec - p1 * deriv (fun p1 ↦ (1 - p1 - p2) * ea + p1 * eb + p2 * ec) p1 + (1 - p2) * deriv (fun p2 ↦ (1 - p1 - p2) * ea + p1 * eb + p2 * ec) p2 = ec := by
  have hder1 : HasDerivAt (fun p1 ↦ (1 - p1 - p2) * ea + p1 * eb + p2 * ec) _ p1 :=
    (((((hasDerivAt_id' _).const_sub 1).sub_const p2).mul_const ea).fun_add ((hasDerivAt_id' _).mul_const eb)).add_const (p2 * ec)
  have hder2 : HasDerivAt (fun p2 ↦ (1 - p1 - p2) * ea + p1 * eb + p2 * ec) _ p2 :=
    ((((hasDerivAt_id' _).const_sub (1 - p1)).mul_const ea).add_const (p1 * eb)).fun_add ((hasDerivAt_id' _).mul_const ec)
  rw [hder1.deriv, hder2.deriv]
  ring

end RecoveringThreeEnergyLevelsFromThe
